import Mathlib

/-!
# Two film indices with the same first-order ellipsometric phase shift

Light arrives obliquely from vacuum on a uniform film of thickness d on a substrate. All media are lossless, isotropic and nonmagnetic. In the theorems, nn is the refractive index of the film and nb that of the substrate, both positive, so the permittivities are nn² and nb². The ellipsometric angle Δ is the phase of rₚ/rₛ, the ratio of the p and s reflection coefficients. To first order in thickness and away from Brewster's angle, the film changes Δ by an amount proportional to d·g, where g = (nn² − 1)(nb² − nn²)/nn². At this order the film index enters only through g. This expression for the change in Δ is taken as given; the theorems prove two algebraic identities for the factor g.
-/

open Real

namespace TwoFilmIndicesWithTheSame

/-- For positive film and substrate indices, the factor g = (nn² − 1)(nb² − nn²)/nn² equals (nb − 1)² − (nn − nb/nn)². -/
theorem film_index_factor_eq_difference_of_squares (nn nb : ℝ) (hnn : 0 < nn) (hnb : 0 < nb) :
    (nn ^ 2 - 1) * (nb ^ 2 - nn ^ 2) / nn ^ 2 = (nb - 1) ^ 2 - (nn - nb / nn) ^ 2 := by
  field_simp
  ring

/-- For positive film and substrate indices, replacing the film index nn by its conjugate nb/nn leaves the factor g unchanged. -/
theorem film_index_factor_invariant_under_conjugate_index (nn nb : ℝ) (hnn : 0 < nn) (hnb : 0 < nb) :
    ((nb / nn) ^ 2 - 1) * (nb ^ 2 - (nb / nn) ^ 2) / (nb / nn) ^ 2 = (nn ^ 2 - 1) * (nb ^ 2 - nn ^ 2) / nn ^ 2 := by
  field_simp

end TwoFilmIndicesWithTheSame
